import Mathlib

/-!
# Temperature response of the HCl pressure over solid silicon

An ideal gas of H₂, HCl and silicon species SiHₘClₙ is in equilibrium with solid silicon, at constant hydrogen pressure and constant total chlorine pressure. Pressures are divided by 1 atm.

Tt is the temperature and Rr the gas constant. Hh and Sg are the constant enthalpy and entropy of forming a species from Si, HCl and H₂.

For two species, Ha and Hb are these enthalpies, na and nb the numbers of chlorine atoms per molecule, and pa and pb the pressures. The HCl pressure is xh, y = ln xh, and ta = −1/(Rr·Tt). Mass action is taken as pa = exp(Ha·ta + na·y), likewise pb, with the constant entropy and hydrogen factors set to 1. The chlorine pressure is P = xh + na·pa + nb·pb, and lam = −(∂P/∂ta)/(∂P/∂y) is the implicit-differentiation expression for dy/dta at constant P. Bt and Dt abbreviate sums given below.
-/

open Real

namespace TemperatureResponseOfTheHclPressure

/-- For positive temperature, gas constant, reaction enthalpy and reaction entropy, the derivative of ln K = Sg/Rr − Hh/(Rr·Tt) with respect to the temperature Tt is Hh/(Rr·Tt²). -/
theorem van_t_hoff_for_constant_enthalpy_and_entropy (Tt Hh Sg Rr : ℝ) (hTt : 0 < Tt) (hHh : 0 < Hh) (hSg : 0 < Sg) (hRr : 0 < Rr) :
    deriv (fun Tt ↦ Sg / Rr - Hh / (Rr * Tt)) Tt = Hh / (Rr * Tt ^ 2) := by
  have hder : HasDerivAt (fun Tt ↦ Sg / Rr - Hh / (Rr * Tt)) _ Tt :=
    ((hasDerivAt_const _ Hh).fun_div ((hasDerivAt_id' _).const_mul Rr) (by positivity)).const_sub (Sg / Rr)
  rw [hder.deriv]
  field_simp
  ring

/-- For two chlorine-containing silicon species with the stated pressures and ∂P/∂y ≠ 0, the quotient lam = −(∂P/∂ta)/(∂P/∂y) equals −Bt/Dt, where Bt = na·pa·Ha + nb·pb·Hb and Dt = xh + na²·pa + nb²·pb. -/
theorem log_hcl_pressure_response_for_two_species (ta y Ha Hb na nb pa pb Bt xh Dt lam : ℝ) (hna : 0 < na) (hnb : 0 < nb)
    (hne : deriv (fun y ↦ exp y + na * exp (Ha * ta + na * y) + nb * exp (Hb * ta + nb * y)) y ≠ 0)
    (epa : pa = exp (Ha * ta + na * y)) (epb : pb = exp (Hb * ta + nb * y))
    (eBt : Bt = na * pa * Ha + nb * pb * Hb) (exh : xh = exp y)
    (eDt : Dt = xh + na ^ 2 * pa + nb ^ 2 * pb)
    (elam : lam = (-deriv (fun ta ↦ exp y + na * exp (Ha * ta + na * y) + nb * exp (Hb * ta + nb * y)) ta) / deriv (fun y ↦ exp y + na * exp (Ha * ta + na * y) + nb * exp (Hb * ta + nb * y)) y) :
    lam = (-Bt) / Dt := by
  subst elam eDt exh eBt epb epa
  have hder1 : HasDerivAt (fun ta ↦ exp y + na * exp (Ha * ta + na * y) + nb * exp (Hb * ta + nb * y)) _ ta :=
    (((((hasDerivAt_id' _).const_mul Ha).add_const (na * y)).exp.const_mul na).const_add (exp y)).fun_add ((((hasDerivAt_id' _).const_mul Hb).add_const (nb * y)).exp.const_mul nb)
  have hder2 : HasDerivAt (fun y ↦ exp y + na * exp (Ha * ta + na * y) + nb * exp (Hb * ta + nb * y)) _ y :=
    ((hasDerivAt_id' _).exp.fun_add ((((hasDerivAt_id' _).const_mul na).const_add (Ha * ta)).exp.const_mul na)).fun_add ((((hasDerivAt_id' _).const_mul nb).const_add (Hb * ta)).exp.const_mul nb)
  rw [hder1.deriv, hder2.deriv]
  ring

end TemperatureResponseOfTheHclPressure
